import Mathlib

/-!
# Growth of immersion gold on palladium

Gold deposits on palladium from a bath, driven by electrons from the dissolving palladium. The mean gold thickness is taken to grow at a rate proportional to the exposed fraction of the palladium. Gold arrives in patches of thickness b, w is the initial growth rate of the mean thickness, and T is the time since immersion.

Two cases occur. If patches land only on bare palladium, without overlap, the exposed fraction is 1 minus the mean thickness divided by b. If they land at random, also on earlier gold, the mean thickness is b·ln(1 + wT/b). For this second case, thicknesses at two times are compared: x is w times the earlier time divided by b, and m is the later time divided by the earlier one. The variable y is the positive argument of the auxiliary function (1 + y)·ln(1 + y)/y, which appears in the slope of the thickness ratio.
-/

open Real

namespace GrowthOfImmersionGoldOnPalladium

/-- The gold thickness b·(1 − exp(−wT/b)) grows at the initial rate w times the exposed palladium fraction for patches that do not overlap. -/
theorem growth_rate_without_patch_overlap (b w T : ℝ) (hb : 0 < b) (hw : 0 < w) (hT : 0 < T) :
    deriv (fun T ↦ b * (1 - exp ((-w) * T / b))) T = w * (1 - b * (1 - exp ((-w) * T / b)) / b) := by
  have hder : HasDerivAt (fun T ↦ b * (1 - exp ((-w) * T / b))) _ T :=
    ((((hasDerivAt_id' _).const_mul (-w)).div_const b).exp.const_sub 1).const_mul b
  rw [hder.deriv]
  field_simp
  ring

/-- The derivative with respect to x of the ratio of later to earlier gold thickness, ln(1 + mx)/ln(1 + x), is a prefactor times the difference between the auxiliary function at x and at mx. The prefactor is mx/((1 + x)(1 + mx)·ln²(1 + x)). -/
theorem deriv_thickness_ratio_for_random_landing (x m : ℝ) (hx : 0 < x) (hm : 0 < m) (hne : log (1 + x) ≠ 0)
    (hne1 : (1 + x) * (1 + m * x) * (log (1 + x)) ^ 2 ≠ 0) :
    deriv (fun x ↦ log (1 + m * x) / log (1 + x)) x = m * x * ((1 + x) * log (1 + x) / x - (1 + m * x) * log (1 + m * x) / (m * x)) / ((1 + x) * (1 + m * x) * (log (1 + x)) ^ 2) := by
  have hder : HasDerivAt (fun x ↦ log (1 + m * x) / log (1 + x)) _ x :=
    ((((hasDerivAt_id' _).const_mul m).const_add 1).log (by positivity)).fun_div (((hasDerivAt_id' _).const_add 1).log (by positivity)) hne
  rw [hder.deriv]
  field_simp

/-- The auxiliary function (1 + y)·ln(1 + y)/y has the derivative (y − ln(1 + y))/y² with respect to y, for positive y. -/
theorem deriv_auxiliary_function_of_thickness_ratio (y : ℝ) (hy : 0 < y) :
    deriv (fun y ↦ (1 + y) * log (1 + y) / y) y = (y - log (1 + y)) / y ^ 2 := by
  have hder : HasDerivAt (fun y ↦ (1 + y) * log (1 + y) / y) _ y :=
    (((hasDerivAt_id' _).const_add 1).fun_mul (((hasDerivAt_id' _).const_add 1).log (by positivity))).fun_div (hasDerivAt_id' _) (by positivity)
  rw [hder.deriv]
  field_simp
  ring

end GrowthOfImmersionGoldOnPalladium
